import Mathlib

/-!
# Screened exchange and the occupied bandwidth of a uniform electron gas

In generalised Kohn–Sham theory with screened exchange (atomic units), the exchange energy is −½∬w|γ|², where γ is the density matrix of the occupied orbitals and w = a·exp(−qd)/d at distance d, with weight a and screening wave number q.

The first theorem uses two sites and two real orbitals, with site values p1, p2 and r1, r2; wa is the on-site and wb the intersite value of w.

The others concern an unpolarised uniform electron gas with Fermi wave number k, density n = k³/(3π²) and z = q/k. The exchange eigenvalue Σ(κ) at wave vector κ is −∫4πa/(|κ−κ′|² + q²) d³κ′/(2π)³ over the Fermi sphere. Exchange adds Δ = Σ(k) − Σ(0) to the occupied bandwidth. In units of ak/π, fzero is −Σ(0), fferm is −Σ(k) and gfun is Δ. The closed forms of the integrals are taken as given.
-/

open Real

namespace ScreenedExchangeAndTheOccupiedBandwidth

/-- For two sites, with positive orbital values and interactions, half the derivative of the exchange energy with respect to p1 is −(wa·γ₁₁·p1 + wb·γ₁₂·p2), where γ₁₁ = p1² + r1² and γ₁₂ = p1·p2 + r1·r2. This is the exchange operator applied to the first orbital, at site 1. -/
theorem two_site_exchange_energy_derivative (p1 p2 r1 r2 wa wb : ℝ) (hp1 : 0 < p1) (hp2 : 0 < p2) (hr1 : 0 < r1) (hr2 : 0 < r2)
    (hwa : 0 < wa) (hwb : 0 < wb) :
    deriv (fun p1 ↦ (-(wa * (p1 ^ 2 + r1 ^ 2) ^ 2 + 2 * wb * (p1 * p2 + r1 * r2) ^ 2 + wa * (p2 ^ 2 + r2 ^ 2) ^ 2)) / 2) p1 / 2 = -(wa * (p1 ^ 2 + r1 ^ 2) * p1 + wb * (p1 * p2 + r1 * r2) * p2) := by
  have hder : HasDerivAt (fun p1 ↦ (-(wa * (p1 ^ 2 + r1 ^ 2) ^ 2 + 2 * wb * (p1 * p2 + r1 * r2) ^ 2 + wa * (p2 ^ 2 + r2 ^ 2) ^ 2)) / 2) _ p1 :=
    (((((((hasDerivAt_id' _).fun_pow 2).add_const (r1 ^ 2)).fun_pow 2).const_mul wa).fun_add (((((hasDerivAt_id' _).mul_const p2).add_const (r1 * r2)).fun_pow 2).const_mul (2 * wb))).add_const (wa * (p2 ^ 2 + r2 ^ 2) ^ 2)).fun_neg.div_const 2
  rw [hder.deriv]
  ring

/-- For a = 1, the estimate of Δ obtained by replacing |κ−κ′|² with 3k²/5 at the band bottom and 8k²/5 at the Fermi level equals (k/π)·(2/3)/((z² + 3/5)(z² + 8/5)), with z = q/k. -/
theorem mean_square_estimate_of_exchange_widening (k q : ℝ) (hk : 0 < k) (hq : 0 < q) :
    k ^ 3 / (6 * π ^ 2) * 4 * π * (1 / (q ^ 2 + 3 * k ^ 2 / 5) - 1 / (q ^ 2 + 8 * k ^ 2 / 5)) = k / π * (2 / 3 / (((q / k) ^ 2 + 3 / 5) * ((q / k) ^ 2 + 8 / 5))) := by
  field_simp
  ring

/-- Given the closed forms of −Σ at the band bottom and at the Fermi level, their difference, in units of ak/π, is 1 − 2z·arctan(1/z) + z·arctan(2/z) − (z²/4)·log(1 + 4/z²). -/
theorem exchange_widening_from_band_edge_eigenvalues (z fferm fzero gfun : ℝ) (hz : 0 < z)
    (efferm : fferm = 1 - z * arctan (2 / z) + z ^ 2 / 4 * log (1 + 4 / z ^ 2))
    (efzero : fzero = 2 * (1 - z * arctan (1 / z)))
    (egfun : gfun = 1 - 2 * z * arctan (1 / z) + z * arctan (2 / z) - z ^ 2 / 4 * log (1 + 4 / z ^ 2)) :
    fzero - fferm = gfun := by
  subst egfun efzero efferm
  ring

/-- With n = k³/(3π²), the expression 2πn/q², which is the leading strong-screening term of −Σ for a = 1, equals (k/π)·(2/3)/z², with z = q/k. -/
theorem strong_screening_term_in_reduced_wave_number (k q : ℝ) (hk : 0 < k) (hq : 0 < q) :
    2 * π * (k ^ 3 / (3 * π ^ 2)) / q ^ 2 = k / π * (2 / 3) / (q / k) ^ 2 := by
  field_simp

end ScreenedExchangeAndTheOccupiedBandwidth
